import Mathlib

/-!
# Field and ion balance in a planar negative streamer front without diffusion

A planar negative streamer front moves at constant speed m·f into gas without electrons. Diffusion is neglected, ions are immobile, and the ionisation coefficient is taken as proportional to the field. The length x > 0 is the distance behind the front's leading edge, so it increases against the direction of motion. m is the electron mobility, f the field magnitude ahead of the front, al the ionisation coefficient at field f, and kk the elementary charge divided by the vacuum permittivity. At distance x, Fp is the field magnitude, nep the electron density and nip the ion density. G = exp(−al·x/2)/2 is a dimensionless abbreviation in the field profile Fp = f·G/(1 − G). The profiles of field and densities are given explicitly, and derivatives are with respect to x.
-/

open Real

namespace FieldAndIonBalanceInA

/-- For the given profiles, the field magnitude falls with distance behind the leading edge at a rate equal to kk times the excess of electron density over ion density. This is Poisson's equation in the front. -/
theorem front_profile_satisfies_poisson (f al x kk G Fp nep nip : ℝ) (hf : 0 < f) (hal : 0 < al) (hx : 0 < x) (hkk : 0 < kk)
    (hne : 1 - G ≠ 0) (hne1 : 1 - exp ((-al) * x / 2) / 2 ≠ 0)
    (eG : G = exp ((-al) * x / 2) / 2) (eFp : Fp = f * G / (1 - G))
    (enep : nep = al * (f + Fp) / (2 * kk))
    (enip : nip = al * (f ^ 2 - Fp ^ 2) / (2 * f * kk)) :
    -deriv (fun x ↦ f * (exp ((-al) * x / 2) / 2) / (1 - exp ((-al) * x / 2) / 2)) x = kk * (nep - nip) := by
  subst enip enep eFp eG
  have hder : HasDerivAt (fun x ↦ f * (exp ((-al) * x / 2) / 2) / (1 - exp ((-al) * x / 2) / 2)) _ x :=
    (((((hasDerivAt_id' _).const_mul (-al)).div_const 2).exp.div_const 2).const_mul f).fun_div (((((hasDerivAt_id' _).const_mul (-al)).div_const 2).exp.div_const 2).const_sub 1) hne1
  rw [hder.deriv]
  grind

/-- For the given profiles, the front speed times the rate at which ion density rises with distance behind the leading edge equals the local ionisation rate. That rate is the product of electron drift speed, ionisation coefficient al·Fp/f and electron density. -/
theorem front_profile_satisfies_ion_balance (m f al x kk G Fp nep : ℝ) (hm : 0 < m) (hf : 0 < f) (hal : 0 < al) (hx : 0 < x)
    (hkk : 0 < kk) (hne : 1 - G ≠ 0) (hne1 : 1 - exp ((-al) * x / 2) / 2 ≠ 0)
    (eG : G = exp ((-al) * x / 2) / 2) (eFp : Fp = f * G / (1 - G))
    (enep : nep = al * (f + Fp) / (2 * kk)) :
    m * f * deriv (fun x ↦ al * (f ^ 2 - (f * (exp ((-al) * x / 2) / 2) / (1 - exp ((-al) * x / 2) / 2)) ^ 2) / (2 * f * kk)) x = m * Fp * (al * Fp / f) * nep := by
  subst enep eFp eG
  have hder : HasDerivAt (fun x ↦ al * (f ^ 2 - (f * (exp ((-al) * x / 2) / 2) / (1 - exp ((-al) * x / 2) / 2)) ^ 2) / (2 * f * kk)) _ x :=
    (((((((((hasDerivAt_id' _).const_mul (-al)).div_const 2).exp.div_const 2).const_mul f).fun_div (((((hasDerivAt_id' _).const_mul (-al)).div_const 2).exp.div_const 2).const_sub 1) hne1).fun_pow 2).const_sub (f ^ 2)).const_mul al).div_const (2 * f * kk)
  rw [hder.deriv]
  grind

end FieldAndIonBalanceInA
